import Mathlib

/-!
# Filled trench below a free surface: the misfit factor and the Airy kernel at the surface

A long fill with uniform stress-free strain e is bonded to a matrix, in plane strain. Both are linear and isotropic, with the same first Lamé constant lam, shear modulus G and Poisson ratio nus. In an unbounded matrix, a displacement ∇φ satisfies equilibrium if ∇²φ equals e(1 + nus)/(1 − nus) inside the fill and zero outside.

Below a free surface y = 0, with y pointing down, that solution needs a correction. The corrected Airy stress function is proportional to the integral, over the fill's cross-section, of the kernel ln r − ln r̄ + 2y ∂(ln r̄)/∂y. Here r and r̄ are the distances from the field point (x, y) to the source point (xp, yp) and to its mirror image (xp, −yp). Each logarithm is written as half the logarithm of the squared distance.
-/

open Real

namespace FilledTrenchBelowAFreeSurface

/-- For positive lam and G, with Poisson ratio nus = lam/(2(lam + G)) different from 1, the ratio (3 lam + 2G)/(lam + 2G) equals (1 + nus)/(1 − nus). -/
theorem misfit_factor_in_terms_of_poisson_ratio (lam G nus : ℝ) (hlam : 0 < lam) (hG : 0 < G) (hne : 1 - nus ≠ 0)
    (enus : nus = lam / (2 * (lam + G))) :
    (3 * lam + 2 * G) / (lam + 2 * G) = (1 + nus) / (1 - nus) := by
  subst enus
  grind

/-- For a source point at depth yp > 0, the expression ln r̄ − 2y ∂(ln r̄)/∂y evaluated on the surface y = 0, where its second term is zero, equals ln r. That is, the kernel of the Airy function vanishes on the surface. -/
theorem airy_kernel_vanishes_on_surface (x xp yp : ℝ) (hyp : 0 < yp) :
    log ((x - xp) ^ 2 + (0 + yp) ^ 2) / 2 - 2 * 0 * deriv (fun y ↦ log ((x - xp) ^ 2 + (y + yp) ^ 2) / 2) 0 = log ((x - xp) ^ 2 + (0 - yp) ^ 2) / 2 := by
  have hder : HasDerivAt (fun y ↦ log ((x - xp) ^ 2 + (y + yp) ^ 2) / 2) _ 0 :=
    (((((hasDerivAt_id' _).add_const yp).fun_pow 2).const_add ((x - xp) ^ 2)).log (by positivity)).div_const 2
  rw [hder.deriv]
  ring

end FilledTrenchBelowAFreeSurface
